import Mathlib

/-!
# Term intervals and term energies in a model of the π shell of O₂

The π shell of O₂ is modelled by six electrons (two holes) in four p orbitals, with one-electron element −ts between parallel orbitals on the two atoms, on-atom exchange integral Ks and interatomic repulsion Ws; Ds = Us − Ws.

In the first theorem, Us is the repulsion within one orbital, and k1, k2 are the off-diagonal elements (xx–yy, xy–yx) of the second-order effective Hamiltonian for πu⁴πg². The interval E(¹Σg⁺) − E(¹Δg) is 2·k1, and E(¹Δg) − E(³Σg⁻) is 2·k2.

In the second, Us is instead one term's on-atom repulsion: the same-orbital repulsion shifted by −3Ks, −Ks or +Ks for ³Σg⁻, ¹Δg or ¹Σg⁺. That term's all-order energy, constants dropped, is (Us + Ws)/2 − ru, where ru = √(4ts² + Ds²/4).

The expressions for k1, k2 and this energy are premises.
-/

open Real

namespace TermIntervalsAndTermEnergiesIn

/-- At second order, the interval E(¹Δg) − E(³Σg⁻) = 2·k2 exceeds the interval E(¹Σg⁺) − E(¹Δg) = 2·k1 by Ks²/(2ts), independently of Ds. -/
theorem second_order_interval_difference (Us Ks Ws ts Ds k1 k2 : ℝ) (hUs : 0 < Us) (hKs : 0 < Ks) (hWs : 0 < Ws) (hts : 0 < ts)
    (eDs : Ds = Us - Ws) (ek1 : k1 = Ks / 2 - Ds * Ks / (8 * ts))
    (ek2 : k2 = Ks / 2 - (Ds - 2 * Ks) * Ks / (8 * ts)) :
    2 * k2 - 2 * k1 = Ks ^ 2 / (2 * ts) := by
  subst ek2 ek1 eDs
  ring

/-- At fixed ts and Ws, the derivative of the all-order term energy (Us + Ws)/2 − √(4ts² + (Us − Ws)²/4) with respect to the term's on-atom repulsion Us is (1 − Ds/(2ru))/2. -/
theorem term_energy_derivative_wrt_on_atom_repulsion (Us Ws ts Ds ru : ℝ) (hUs : 0 < Us) (hWs : 0 < Ws) (hts : 0 < ts) (hne : 2 * ru ≠ 0)
    (eDs : Ds = Us - Ws) (eru : ru = √(4 * ts ^ 2 + Ds ^ 2 / 4)) :
    deriv (fun Us ↦ (Us + Ws) / 2 - √(4 * ts ^ 2 + (Us - Ws) ^ 2 / 4)) Us = (1 - Ds / (2 * ru)) / 2 := by
  subst eru eDs
  have hder : HasDerivAt (fun Us ↦ (Us + Ws) / 2 - √(4 * ts ^ 2 + (Us - Ws) ^ 2 / 4)) _ Us :=
    (((hasDerivAt_id' _).add_const Ws).div_const 2).fun_sub ((((((hasDerivAt_id' _).sub_const Ws).fun_pow 2).div_const 4).const_add (4 * ts ^ 2)).sqrt (by positivity))
  rw [hder.deriv]
  ring

end TermIntervalsAndTermEnergiesIn
